import Mathlib

/-!
# Filling of carbon traps by interstitials in silicon

Oxidation holds a constant excess Es of silicon self-interstitials, measured above their equilibrium concentration, at the surface of carbon-doped silicon. The interstitials diffuse inward with constant diffusivity D. Uniform, immobile carbon atoms of density Nt, much larger than Es, each capture one interstitial irreversibly, at a rate proportional to the local excess and to the density of free traps.

The dose is the local excess integrated over time t from the start of oxidation. The symbol z is the dose times the capture rate constant, and 1 − exp(−z) is the filled fraction of the traps. With depth measured in units of the capture length √(diffusivity/(rate constant · trap density)), z − 1 + exp(−z) is half the squared depth gradient of z.

At late times the filling front is sharp on the scale of its depth xfs = √(2·D·Es·t/Nt). The depth below the surface is x, and the profiles apply for x < xfs.
-/

open Real

namespace FillingOfCarbonTrapsByInterstitials

/-- The derivative of half the squared gradient, z − 1 + exp(−z), with respect to the scaled dose z is the filled trap fraction 1 − exp(−z). -/
theorem deriv_half_sq_gradient_eq_filled_fraction (z : ℝ) (hz : 0 < z) :
    deriv (fun z ↦ z - 1 + exp (-z)) z = 1 - exp (-z) := by
  have hder : HasDerivAt (fun z ↦ z - 1 + exp (-z)) _ z :=
    ((hasDerivAt_id' _).sub_const 1).fun_add (hasDerivAt_id' _).fun_neg.exp
  rw [hder.deriv]
  ring

/-- At fixed depth x, the time derivative of the dose Es·t·(1 − x/√(2·D·Es·t/Nt))² is the linear excess profile Es·(1 − x/xfs). -/
theorem deriv_dose_eq_linear_excess_profile (x t D Es Nt xfs : ℝ) (hx : 0 < x) (ht : 0 < t) (hD : 0 < D) (hEs : 0 < Es)
    (hNt : 0 < Nt) (exfs : xfs = √(2 * D * Es * t / Nt)) :
    deriv (fun t ↦ Es * t * (1 - x / √(2 * D * Es * t / Nt)) ^ 2) t = Es * (1 - x / xfs) := by
  subst exfs
  have hder : HasDerivAt (fun t ↦ Es * t * (1 - x / √(2 * D * Es * t / Nt)) ^ 2) _ t :=
    ((hasDerivAt_id' _).const_mul Es).fun_mul ((((hasDerivAt_const _ x).fun_div ((((hasDerivAt_id' _).const_mul (2 * D * Es)).div_const Nt).sqrt (by positivity)) (by positivity)).const_sub 1).fun_pow 2)
  rw [hder.deriv]
  grind

end FillingOfCarbonTrapsByInterstitials
